import Mathlib

/-!
# Green's function, self-energy and vertex of the one-point fermion model

The one-point fermion model has no space or time arguments. Its action is −a(n↑+n↓) − u·n↑n↓, with Grassmann pairs n↑, n↓ and coupling u > 0. The bare Green's function is g0 = 1/a > 0. The full Green's function, taken as given, is Gx = g0/(1+u·g0²). Dyson's equation defines the self-energy Σ = 1/g0 − 1/Gx. Both x and xx denote the bare coupling u·g0². The dressed coupling is y = u·Gx², the scaled self-energy is s = −Gx·Σ, and the vertex is Γ = dΣ/dGx at fixed u.

The last theorem concerns a half-filled Bethe lattice of infinite coordination with hopping scale ts (band half-width 2·ts), on-site repulsion Us and frozen opposite-spin electrons. Each imaginary energy iω gives a one-point model with u = Us²/4 and the self-consistency condition ω/a + ts²/(a²+u) = 1.
-/

open Real

namespace GreenSFunctionSelfEnergyAnd

/-- The expression a/(a² + u), evaluated at a = 1/g0, equals the full Green's function Gx = g0/(1 + u·g0²). -/
theorem green_function_from_inverse_bare_function (u g0 Gx : ℝ) (hu : 0 < u) (hg0 : 0 < g0) (eGx : Gx = g0 / (1 + u * g0 ^ 2)) :
    1 / g0 / ((1 / g0) ^ 2 + u) = Gx := by
  subst eGx
  field_simp

/-- The self-energy 1/g0 − 1/Gx given by Dyson's equation equals −u·g0. -/
theorem self_energy_eq_neg_coupling_mul_bare_function (u g0 Gx : ℝ) (hu : 0 < u) (hg0 : 0 < g0) (eGx : Gx = g0 / (1 + u * g0 ^ 2)) :
    1 / g0 - 1 / Gx = (-u) * g0 := by
  subst eGx
  field_simp
  ring

/-- The dressed coupling u·Gx² equals xx/(1 + xx)², where xx is the bare coupling. -/
theorem dressed_coupling_in_terms_of_bare_coupling (u g0 Gx xx : ℝ) (hu : 0 < u) (hg0 : 0 < g0) (eGx : Gx = g0 / (1 + u * g0 ^ 2))
    (exx : xx = u * g0 ^ 2) :
    u * Gx ^ 2 = xx / (1 + xx) ^ 2 := by
  subst exx eGx
  field_simp

/-- For the dressed coupling y = x/(1 + x)², the quantity 1 − 4y is the square of (1 − x)/(1 + x). -/
theorem one_sub_four_dressed_coupling_eq_square (x : ℝ) (hx : 0 < x) :
    1 - 4 * x / (1 + x) ^ 2 = ((1 - x) / (1 + x)) ^ 2 := by
  field_simp
  ring

/-- At fixed u, the derivative of the full Green's function with respect to the bare one is (1 − xx)/(1 + xx)². -/
theorem deriv_green_function_wrt_bare_function (u g0 xx : ℝ) (hu : 0 < u) (hg0 : 0 < g0) (exx : xx = u * g0 ^ 2) :
    deriv (fun g0 ↦ g0 / (1 + u * g0 ^ 2)) g0 = (1 - xx) / (1 + xx) ^ 2 := by
  subst exx
  have hder : HasDerivAt (fun g0 ↦ g0 / (1 + u * g0 ^ 2)) _ g0 :=
    (hasDerivAt_id' _).fun_div ((((hasDerivAt_id' _).fun_pow 2).const_mul u).const_add 1) (by positivity)
  rw [hder.deriv]
  ring

/-- The bare Green's function g0 is a root of the quadratic equation u·Gx·z² + Gx = z in z. -/
theorem bare_function_solves_inversion_quadratic (u g0 Gx : ℝ) (hu : 0 < u) (hg0 : 0 < g0) (eGx : Gx = g0 / (1 + u * g0 ^ 2)) :
    u * Gx * g0 ^ 2 + Gx = g0 := by
  subst eGx
  field_simp
  ring

/-- The partner bare function 1/(u·g0) is also a root of u·Gx·z² + Gx = z, with the same u and the same Gx. -/
theorem partner_bare_function_solves_inversion_quadratic (u g0 Gx : ℝ) (hu : 0 < u) (hg0 : 0 < g0) (eGx : Gx = g0 / (1 + u * g0 ^ 2)) :
    u * Gx * (1 / (u * g0)) ^ 2 + Gx = 1 / (u * g0) := by
  subst eGx
  field_simp

/-- The scaled self-energy s = x/(1 + x) and the dressed coupling y = x/(1 + x)² satisfy y + s² = s. -/
theorem scaled_self_energy_solves_quadratic (x : ℝ) (hx : 0 < x) :
    x / (1 + x) ^ 2 + (x / (1 + x)) ^ 2 = x / (1 + x) := by
  field_simp

/-- The response, defined as minus the derivative of the Green's function a/(a² + u) with respect to a at fixed u, equals the square of the Green's function times 1 − u/a². -/
theorem response_eq_green_function_sq_mul_one_sub_bare_coupling (a u : ℝ) (ha : 0 < a) (hu : 0 < u) :
    -deriv (fun a ↦ a / (a ^ 2 + u)) a = (a / (a ^ 2 + u)) ^ 2 * (1 - u / a ^ 2) := by
  have hder : HasDerivAt (fun a ↦ a / (a ^ 2 + u)) _ a :=
    (hasDerivAt_id' _).fun_div (((hasDerivAt_id' _).fun_pow 2).add_const u) (by positivity)
  rw [hder.deriv]
  field_simp
  ring

/-- For xx ≠ 1, the expressions Γ = −u(1 + xx)²/(1 − xx) for the vertex and χ = Gx²(1 − xx) for the response satisfy the Bethe–Salpeter equation 1/Gx² − Γ = 1/χ. -/
theorem vertex_and_response_satisfy_bethe_salpeter (u g0 Gx xx : ℝ) (hu : 0 < u) (hg0 : 0 < g0) (hne : 1 - xx ≠ 0)
    (hne1 : Gx ^ 2 * (1 - xx) ≠ 0) (eGx : Gx = g0 / (1 + u * g0 ^ 2)) (exx : xx = u * g0 ^ 2) :
    1 / Gx ^ 2 + u * (1 + xx) ^ 2 / (1 - xx) = 1 / (Gx ^ 2 * (1 - xx)) := by
  subst exx eGx
  grind

/-- For x ≠ 1, replacing x by the partner's bare coupling 1/x in the vertex expression −u(1 + x)²/(1 − x) gives −u(1 + x)²/[x(x − 1)]. -/
theorem vertex_at_reciprocal_bare_coupling (u x : ℝ) (hu : 0 < u) (hx : 0 < x) (hne : 1 - 1 / x ≠ 0) (hne1 : x * (x - 1) ≠ 0) :
    (-u) * (1 + 1 / x) ^ 2 / (1 - 1 / x) = (-u) * (1 + x) ^ 2 / (x * (x - 1)) := by
  field_simp
  ring

/-- With u = Us²/4 and a = Us/2, where the bare coupling u/a² is 1, the value ω = Us/2 − ts²/Us satisfies the self-consistency condition ω/a + ts²/(a² + u) = 1. -/
theorem lattice_self_consistency_at_unit_bare_coupling (Us ts : ℝ) (hUs : 0 < Us) (hts : 0 < ts) :
    (Us / 2 - ts ^ 2 / Us) / (Us / 2) + ts ^ 2 / (Us ^ 2 / 4 + Us ^ 2 / 4) = 1 := by
  field_simp
  ring

end GreenSFunctionSelfEnergyAnd
